import Mathlib

/-!
# Frame-rate ceiling of a column-parallel single-slope image sensor

An image sensor reads Rp rows one at a time, with all columns sharing one ramp and one clock of frequency fs. The counters take ks equally spaced counts per clock period (1 for single-edge, 2 for double-edge counting), with one comparator decision per count. Each row is converted with an n-bit reset ramp and an N-bit signal ramp, neither stopped early, which takes Ms = 2^N + 2^n counts, including over-range detection. Each row also needs an overhead time ts. Conversions and overheads do not overlap. Without waiting, the row period is T = Ms/(ks·fs) + ts, giving the frame-rate ceiling F = 1/(Rp·T). The counting fraction η = (Ms/(ks·fs))/T is the share of the row period spent counting. The theorems take these expressions as given and treat Ms, fs, ks, ts and Rp as positive reals; log is the natural logarithm.
-/

open Real

namespace FrameRateCeilingOfAColumn

/-- At the frame rate F = 1/(Rp·T), the decisions each column needs per unit time, F·Rp·Ms, equal the rate of counting edges ks·fs times the fraction of time left free by the overhead, 1 − F·Rp·ts. -/
theorem decision_demand_equals_supply_at_ceiling (Ms fs ks ts Rp : ℝ) (hMs : 0 < Ms) (hfs : 0 < fs) (hks : 0 < ks) (hts : 0 < ts)
    (hRp : 0 < Rp) :
    1 / (Rp * (Ms / (ks * fs) + ts)) * Rp * Ms - ks * fs * (1 - 1 / (Rp * (Ms / (ks * fs) + ts)) * Rp * ts) = 0 := by
  field_simp
  ring

/-- With Ms, ks, ts and Rp fixed, the logarithmic slope of the frame-rate ceiling with respect to the clock frequency, fs·d(ln F)/d(fs), equals the counting fraction η. -/
theorem ceiling_log_slope_in_clock_frequency_eq_counting_fraction (Ms fs ks ts Rp : ℝ) (hMs : 0 < Ms) (hfs : 0 < fs) (hks : 0 < ks) (hts : 0 < ts)
    (hRp : 0 < Rp) :
    fs * deriv (fun fs ↦ log (1 / (Rp * (Ms / (ks * fs) + ts)))) fs = Ms / (ks * fs) / (Ms / (ks * fs) + ts) := by
  have hder : HasDerivAt (fun fs ↦ log (1 / (Rp * (Ms / (ks * fs) + ts)))) _ fs :=
    ((hasDerivAt_const _ 1).fun_div ((((hasDerivAt_const _ Ms).fun_div ((hasDerivAt_id' _).const_mul ks) (by positivity)).add_const ts).const_mul Rp) (by positivity)).log (by positivity)
  rw [hder.deriv]
  field_simp
  ring

/-- At the same clock frequency, counts per row and overhead, the row period for single-edge counting divided by that for double-edge counting equals 1 + η, where η is the counting fraction for double-edge counting. -/
theorem single_to_double_edge_row_period_ratio_eq_one_add_counting_fraction (Ms fs ts : ℝ) (hMs : 0 < Ms) (hfs : 0 < fs) (hts : 0 < ts) :
    (Ms / fs + ts) / (Ms / (2 * fs) + ts) = 1 + Ms / (2 * fs) / (Ms / (2 * fs) + ts) := by
  field_simp
  ring

end FrameRateCeilingOfAColumn
